import Mathlib

/-!
# Slowing of the plate and wall shear rates in a squeezed melt film

A thin film of an incompressible Newtonian melt is squeezed out between two flat, rigid, parallel plates. It does not slip on them, and it fills a long strip of fixed width W. The lower plate is at rest and the upper one descends. Inertia and surface tension are neglected in the flow.

The thickness of the film is gap, and vel is the speed of descent, −d(gap)/dt. The coordinate x runs across the strip from its centre line, and z is the height above the lower plate. The velocity along x is x · 6 · vel · z · (gap − z)/gap³.

Under a constant load the speed of descent is k · gap³, with k = P/(ηW²). Here η is the uniform viscosity and P the mean normal stress on a plate, counted positive in compression, minus the pressure outside the edges.
-/

open Real

namespace SlowingOfThePlateAndWall

/-- For a plate descending at the speed k · gap³, the time derivative of this speed is −3 times its square divided by gap. The time derivative is written by the chain rule, as the derivative with respect to gap times the rate of change of gap, −k · gap³. -/
theorem plate_speed_rate_at_constant_load (gap k : ℝ) (hgap : 0 < gap) (hk : 0 < k) :
    deriv (fun gap ↦ k * gap ^ 3) gap * ((-k) * gap ^ 3) = (-3) * (k * gap ^ 3) ^ 2 / gap := by
  have hder : HasDerivAt (fun gap ↦ k * gap ^ 3) _ gap :=
    ((hasDerivAt_id' _).fun_pow 3).const_mul k
  rw [hder.deriv]
  field_simp
  ring

/-- The derivative of the sideways velocity with respect to z, taken at the upper plate minus its value at the lower plate, is −12 · vel · x/gap². -/
theorem wall_shear_rate_difference (x gap vel : ℝ) (hx : 0 < x) (hgap : 0 < gap) (hvel : 0 < vel) :
    deriv (fun z ↦ x * (6 * vel * z * (gap - z) / gap ^ 3)) gap - deriv (fun z ↦ x * (6 * vel * z * (gap - z) / gap ^ 3)) 0 = (-12) * vel * x / gap ^ 2 := by
  have hder1 : HasDerivAt (fun z ↦ x * (6 * vel * z * (gap - z) / gap ^ 3)) _ gap :=
    ((((hasDerivAt_id' _).const_mul (6 * vel)).fun_mul ((hasDerivAt_id' _).const_sub gap)).div_const (gap ^ 3)).const_mul x
  have hder2 : HasDerivAt (fun z ↦ x * (6 * vel * z * (gap - z) / gap ^ 3)) _ 0 :=
    ((((hasDerivAt_id' _).const_mul (6 * vel)).fun_mul ((hasDerivAt_id' _).const_sub gap)).div_const (gap ^ 3)).const_mul x
  rw [hder1.deriv, hder2.deriv]
  field_simp
  ring

end SlowingOfThePlateAndWall
